import Mathlib

/-!
# Sideband response of a vibratory gyroscope with split modes

A vibratory gyroscope has a drive mode of angular frequency w and a sense mode of angular frequency ws = w + d, where d is the mode split and s = 2w + d the sum of the two frequencies. The rotation rate varies as cos(at) with angular frequency a. The Coriolis acceleration, taken as the only forcing of the linear sense mode, then has sidebands at w + a and w − a. Hp = 1/(ws² − (w + a)²) and Hm = 1/(ws² − (w − a)²) are the undamped sense mode's signed ratios of displacement to acceleration at the upper and lower sideband. In the time-domain description, free vibrations decay as exp(−γt), and the demodulated output is a weighted sum over past rates, with one term oscillating at d and one at s. The zeros in the difference-frequency expression are the value of γ. All denominators are assumed nonzero.
-/

open Real

namespace SidebandResponseOfAVibratoryGyroscope

/-- The mean of the undamped sense mode's response factors at the two sidebands equals (ds − a²)/((d² − a²)(s² − a²)). -/
theorem mean_sideband_response_eq (w d a ws Hm Hp s : ℝ) (hw : 0 < w) (hd : 0 < d) (ha : 0 < a)
    (hne : ws ^ 2 - (w - a) ^ 2 ≠ 0) (hne1 : ws ^ 2 - (w + a) ^ 2 ≠ 0)
    (hne2 : (d ^ 2 - a ^ 2) * (s ^ 2 - a ^ 2) ≠ 0) (ews : ws = w + d)
    (eHm : Hm = 1 / (ws ^ 2 - (w - a) ^ 2)) (eHp : Hp = 1 / (ws ^ 2 - (w + a) ^ 2))
    (es : s = 2 * w + d) :
    (Hp + Hm) / 2 = (d * s - a ^ 2) / ((d ^ 2 - a ^ 2) * (s ^ 2 - a ^ 2)) := by
  subst es eHp eHm ews
  grind

/-- At γ = 0, the difference-frequency expression ½{(d + a)/[γ² + (d + a)²] + (d − a)/[γ² + (d − a)²]} equals d/(d² − a²). -/
theorem difference_frequency_term_at_zero_damping (d a : ℝ) (hd : 0 < d) (ha : 0 < a) (hne : 0 ^ 2 + (d + a) ^ 2 ≠ 0)
    (hne1 : 0 ^ 2 + (d - a) ^ 2 ≠ 0) (hne2 : d ^ 2 - a ^ 2 ≠ 0) :
    ((d + a) / (0 ^ 2 + (d + a) ^ 2) + (d - a) / (0 ^ 2 + (d - a) ^ 2)) / 2 = d / (d ^ 2 - a ^ 2) := by
  field_simp
  ring

/-- The undamped difference-frequency term d/(d² − a²) and sum-frequency term s/(s² − a²), added and divided by 2ws, equal the mean of the response factors at the two sidebands. -/
theorem difference_and_sum_frequency_terms_eq_mean_sideband_response (w d a ws Hm Hp s : ℝ) (hw : 0 < w) (hd : 0 < d) (ha : 0 < a)
    (hne : ws ^ 2 - (w - a) ^ 2 ≠ 0) (hne1 : ws ^ 2 - (w + a) ^ 2 ≠ 0)
    (hne2 : d ^ 2 - a ^ 2 ≠ 0) (hne3 : s ^ 2 - a ^ 2 ≠ 0) (ews : ws = w + d)
    (eHm : Hm = 1 / (ws ^ 2 - (w - a) ^ 2)) (eHp : Hp = 1 / (ws ^ 2 - (w + a) ^ 2))
    (es : s = 2 * w + d) :
    (d / (d ^ 2 - a ^ 2) + s / (s ^ 2 - a ^ 2)) / (2 * ws) = (Hp + Hm) / 2 := by
  subst es eHp eHm ews
  field_simp
  ring

end SidebandResponseOfAVibratoryGyroscope
